import Mathlib

/-!
# Ward identity and the static and dynamic limits of the vertex in a Fermi liquid

Electrons of bare mass m form a Galilean-invariant Fermi liquid (zero temperature, ħ = 1). The density and current vertices Γ, Λ obey the Ward identity ωΓ−q·Λ = G⁻¹(k+q,E+ω)−G⁻¹(k,E). In the theorems, k and qq are parallel electron and probe wave numbers, en is the energy E from the chemical potential, and w is the frequency ω.

Keeping only the Landau parameters f0 = F₀ˢ and f1 = F₁ˢ, the kinetic equation gives the long-wavelength coupling to the total potential, ZΓ = (1+As(s−x)L)/D, and the ratio 1/D of irreducible polarisation to quasiparticle bubble, where D = 1+(f0+As²)L. These formulas are premises. Z is the quasiparticle weight, A (Asym) is f1/(1+f1/3), s = ω/(qv*) with Fermi velocity v*, and x is the cosine between electron and probe wave vectors. The angular average L = ⟨x/(x−s)⟩ is 1 at s = 0 and approximately −1/(3s²) for large s.
-/

open Real

namespace WardIdentityAndTheStaticAnd

/-- For free electrons with parallel wave vectors and positive k, qq, en, w and m, the inverse Green's function changes by w − qq(k + qq/2)/m between (k, en) and (k + qq, en + w). This is the Ward identity with the bare vertices Γ = 1 and Λ = (k + qq/2)/m. -/
theorem free_electron_ward_identity_parallel_momenta (k en w qq m : ℝ) (hk : 0 < k) (hen : 0 < en) (hw : 0 < w) (hqq : 0 < qq) (hm : 0 < m) :
    en + w - (k + qq) ^ 2 / (2 * m) - (en - k ^ 2 / (2 * m)) = w - qq * (k + qq / 2) / m := by
  ring

/-- For positive f0 and f1, the expression for the coupling ZΓ at the static point s = 0, L = 1 equals 1/(1 + f0), whatever the direction cosine x. -/
theorem static_coupling_eq_inv_one_add_f0 (f0 f1 x : ℝ) (hf0 : 0 < f0) (hf1 : 0 < f1)
    (hne : 1 + (f0 + f1 / (1 + f1 / 3) * 0 ^ 2) * 1 ≠ 0) :
    (1 + f1 / (1 + f1 / 3) * 0 * (0 - x) * 1) / (1 + (f0 + f1 / (1 + f1 / 3) * 0 ^ 2) * 1) = 1 / (1 + f0) := by
  ring

/-- For positive f1 and Asym = f1/(1 + f1/3), the quantity 1/(1 − Asym/3), which is the dynamic-limit ratio of the polarisation to the bubble, equals 1 + f1/3, Landau's expression for the ratio m*/m of effective to bare mass. -/
theorem dynamic_polarisation_ratio_eq_landau_mass_ratio (f1 Asym : ℝ) (hf1 : 0 < f1) (hne : 1 - Asym / 3 ≠ 0) (eAsym : Asym = f1 / (1 + f1 / 3)) :
    1 / (1 - Asym / 3) = 1 + f1 / 3 := by
  subst eAsym
  field_simp
  ring

end WardIdentityAndTheStaticAnd
